import Mathlib

/-!
# Good-state probability of a two-state DRAM cell with variable retention time

A DRAM cell with variable retention time switches between a good state, in which it passes a retention test, and a leaky state, in which it fails. The dwell times are independent and exponentially distributed, with mean a > 0 in the good state and mean b > 0 in the leaky state. The good state is thus left at rate 1/a and entered from the leaky state at rate 1/b.

In the theorems, ps = a/(a + b) is the stationary probability of the good state, tcs = 1/(1/a + 1/b) is the correlation time, and t is time. The symbol us stands for u(t) = ps + (1 − ps)·exp(−t/tcs), the expression for the probability that a cell good at time zero is good at time t, excursions to the leaky state included. The derivative is taken with respect to t.
-/

open Real

namespace GoodStateProbabilityOfATwo

/-- With ps = a/(a + b), the probability flow ps/a out of the good state equals the flow (1 − ps)/b into it. -/
theorem stationary_probability_balances_transitions (a b ps : ℝ) (ha : 0 < a) (hb : 0 < b) (eps : ps = a / (a + b)) :
    ps / a = (1 - ps) / b := by
  subst eps
  field_simp
  ring

/-- The correlation time divided by the mean dwell time in the leaky state equals the stationary probability of the good state. -/
theorem correlation_time_over_leaky_dwell_time_eq_stationary_probability (a b ps tcs : ℝ) (ha : 0 < a) (hb : 0 < b) (eps : ps = a / (a + b))
    (etcs : tcs = 1 / (1 / a + 1 / b)) :
    tcs / b = ps := by
  subst etcs eps
  field_simp
  ring

/-- For t > 0, the function u(t) = ps + (1 − ps)·exp(−t/tcs) satisfies the rate equation du/dt = −u/a + (1 − u)/b. -/
theorem good_state_probability_satisfies_rate_equation (a b t ps tcs us : ℝ) (ha : 0 < a) (hb : 0 < b) (ht : 0 < t) (eps : ps = a / (a + b))
    (etcs : tcs = 1 / (1 / a + 1 / b)) (eus : us = ps + (1 - ps) * exp ((-t) / tcs)) :
    deriv (fun t ↦ a / (a + b) + (1 - a / (a + b)) * exp ((-t) / (1 / (1 / a + 1 / b)))) t = (-us) / a + (1 - us) / b := by
  subst eus etcs eps
  have hder : HasDerivAt (fun t ↦ a / (a + b) + (1 - a / (a + b)) * exp ((-t) / (1 / (1 / a + 1 / b)))) _ t :=
    (((hasDerivAt_id' _).fun_neg.div_const (1 / (1 / a + 1 / b))).exp.const_mul (1 - a / (a + b))).const_add (a / (a + b))
  rw [hder.deriv]
  field_simp
  ring

/-- The function u(t) = ps + (1 − ps)·exp(−t/tcs) satisfies the initial condition u(0) = 1. -/
theorem good_state_probability_is_one_at_time_zero (a b : ℝ) (ha : 0 < a) (hb : 0 < b) :
    a / (a + b) + (1 - a / (a + b)) * exp ((-0) / (1 / (1 / a + 1 / b))) = 1 := by
  norm_num

end GoodStateProbabilityOfATwo
